import Mathlib

/-!
# Passivation and abstraction by atomic deuterium at a Si/SiO₂ interface

At a Si/SiO₂ interface, atomic deuterium of externally set density n passivates bare silicon dangling bonds (rate constant k1) and strips passivated ones (rate constant k2). For identical, independent centres, the bare fraction b obeys db/dt = −k1·n·b + k2·n·(1−b), with time t and initial value b0. bt is b at constant density; bx is b when the density rises as n·(1+g1·t).

K0 is the measured sum k1+k2, P0 the plateau number of bare centres per area, and Nt the total number of centres per area.

A variant adds dissociation of passivated centres at a rate kd independent of n. There, gam is the approach rate, binf the plateau bare fraction, and bk the bare fraction after a fully passivated start. n1 and n2 are the deuterium densities of two runs.
-/

open Real

namespace PassivationAndAbstractionByAtomicDeuterium

/-- At constant deuterium density n, the bare fraction bt = s + (b0 − s)·exp(−(k1 + k2)·n·t), with s = k2/(k1 + k2), has time derivative −k1·n·bt + k2·n·(1 − bt). -/
theorem exponential_relaxation_solves_rate_equation (k1 k2 n t b0 bt : ℝ) (hk1 : 0 < k1) (hk2 : 0 < k2) (hn : 0 < n) (ht : 0 < t)
    (hb0 : 0 < b0)
    (ebt : bt = k2 / (k1 + k2) + (b0 - k2 / (k1 + k2)) * exp ((-(k1 + k2)) * n * t)) :
    deriv (fun t ↦ k2 / (k1 + k2) + (b0 - k2 / (k1 + k2)) * exp ((-(k1 + k2)) * n * t)) t = (-k1) * n * bt + k2 * n * (1 - bt) := by
  subst ebt
  have hder : HasDerivAt (fun t ↦ k2 / (k1 + k2) + (b0 - k2 / (k1 + k2)) * exp ((-(k1 + k2)) * n * t)) _ t :=
    (((hasDerivAt_id' _).const_mul ((-(k1 + k2)) * n)).exp.const_mul (b0 - k2 / (k1 + k2))).const_add (k2 / (k1 + k2))
  rw [hder.deriv]
  field_simp
  ring

/-- For the rising deuterium density n·(1 + g1·t), with exposure X = n·(t + g1·t²/2), the bare fraction bx = s + (b0 − s)·exp(−(k1 + k2)·X), with s = k2/(k1 + k2), has time derivative n·(1 + g1·t)·(k2 − (k1 + k2)·bx). -/
theorem relaxation_in_exposure_solves_rate_equation_for_linear_ramp (k1 k2 n t b0 g1 bx : ℝ) (hk1 : 0 < k1) (hk2 : 0 < k2) (hn : 0 < n) (ht : 0 < t)
    (hb0 : 0 < b0) (hg1 : 0 < g1)
    (ebx : bx = k2 / (k1 + k2) + (b0 - k2 / (k1 + k2)) * exp ((-(k1 + k2)) * n * (t + g1 * t ^ 2 / 2))) :
    deriv (fun t ↦ k2 / (k1 + k2) + (b0 - k2 / (k1 + k2)) * exp ((-(k1 + k2)) * n * (t + g1 * t ^ 2 / 2))) t = n * (1 + g1 * t) * (k2 - (k1 + k2) * bx) := by
  subst ebx
  have hder : HasDerivAt (fun t ↦ k2 / (k1 + k2) + (b0 - k2 / (k1 + k2)) * exp ((-(k1 + k2)) * n * (t + g1 * t ^ 2 / 2))) _ t :=
    ((((hasDerivAt_id' _).fun_add ((((hasDerivAt_id' _).fun_pow 2).const_mul g1).div_const 2)).const_mul ((-(k1 + k2)) * n)).exp.const_mul (b0 - k2 / (k1 + k2))).const_add (k2 / (k1 + k2))
  rw [hder.deriv]
  field_simp
  ring

/-- For the inferred passivation constant k1 = K0·(1 − P0/Nt), at fixed K0 and P0, the relative sensitivity (Nt/k1)·dk1/dNt equals s/(1 − s), where s = P0/Nt ≠ 1. -/
theorem relative_sensitivity_of_passivation_constant_to_total_centre_density (K0 P0 Nt : ℝ) (hK0 : 0 < K0) (hP0 : 0 < P0) (hNt : 0 < Nt)
    (hne : K0 * (1 - P0 / Nt) ≠ 0) (hne1 : 1 - P0 / Nt ≠ 0) :
    Nt * deriv (fun Nt ↦ K0 * (1 - P0 / Nt)) Nt / (K0 * (1 - P0 / Nt)) = P0 / Nt / (1 - P0 / Nt) := by
  have hder : HasDerivAt (fun Nt ↦ K0 * (1 - P0 / Nt)) _ Nt :=
    (((hasDerivAt_const _ P0).fun_div (hasDerivAt_id' _) (by positivity)).const_sub 1).const_mul K0
  rw [hder.deriv]
  field_simp
  ring

/-- With gam = (k1 + k2)·n + kd and binf = (k2·n + kd)/gam, the bare fraction bk = binf·(1 − exp(−gam·t)) has time derivative −k1·n·bk + (k2·n + kd)·(1 − bk). -/
theorem exponential_rise_solves_rate_equation_with_dissociation (k1 k2 n t kd gam binf bk : ℝ) (hk1 : 0 < k1) (hk2 : 0 < k2) (hn : 0 < n) (ht : 0 < t)
    (hkd : 0 < kd) (egam : gam = (k1 + k2) * n + kd) (ebinf : binf = (k2 * n + kd) / gam)
    (ebk : bk = binf * (1 - exp ((-gam) * t))) :
    deriv (fun t ↦ (k2 * n + kd) / ((k1 + k2) * n + kd) * (1 - exp ((-((k1 + k2) * n + kd)) * t))) t = (-k1) * n * bk + (k2 * n + kd) * (1 - bk) := by
  subst ebk ebinf egam
  have hder : HasDerivAt (fun t ↦ (k2 * n + kd) / ((k1 + k2) * n + kd) * (1 - exp ((-((k1 + k2) * n + kd)) * t))) _ t :=
    (((hasDerivAt_id' _).const_mul (-((k1 + k2) * n + kd))).exp.const_sub 1).const_mul ((k2 * n + kd) / ((k1 + k2) * n + kd))
  rw [hder.deriv]
  field_simp
  ring

/-- The plateau with dissociation, binf = (k2·n + kd)/gam with gam = (k1 + k2)·n + kd, exceeds the plateau without it, k2/(k1 + k2), by (k1/(k1 + k2))·kd/gam. -/
theorem plateau_excess_due_to_dissociation (k1 k2 n kd gam binf : ℝ) (hk1 : 0 < k1) (hk2 : 0 < k2) (hn : 0 < n) (hkd : 0 < kd)
    (egam : gam = (k1 + k2) * n + kd) (ebinf : binf = (k2 * n + kd) / gam) :
    binf - k2 / (k1 + k2) = k1 / (k1 + k2) * kd / gam := by
  subst ebinf egam
  field_simp
  ring

/-- Given the deuterium loss rates per passivated centre r1 = k2·n1 + kd and r2 = k2·n2 + kd at two different densities, the intercept (n2·r1 − n1·r2)/(n2 − n1) equals the dissociation rate kd. -/
theorem two_run_intercept_equals_dissociation_rate (k2 kd n1 n2 : ℝ) (hk2 : 0 < k2) (hkd : 0 < kd) (hn1 : 0 < n1) (hn2 : 0 < n2)
    (hne : n2 - n1 ≠ 0) :
    (n2 * (k2 * n1 + kd) - n1 * (k2 * n2 + kd)) / (n2 - n1) = kd := by
  field_simp
  ring

end PassivationAndAbstractionByAtomicDeuterium
